import Mathlib

/-!
# Shockley–Read–Hall lifetime as a linear function of the carrier ratio

A p-type semiconductor contains Nt single-level recombination centres per unit volume, with electron and hole capture coefficients cn, cp. The equilibrium electron and hole densities are n0, p0, and ee = n0/p0. An equal excess dn gives densities nn = n0+dn, pp = p0+dn and carrier ratio Xs = nn/pp. The electron and hole emission rates divided by cn and cp are n1 and p1; detailed balance gives n1·p1 = n0·p0. Further, tn = 1/(cn·Nt), tp = 1/(cp·Nt) and Ks = tn·p1+tp·n1.

The steady-state Shockley–Read–Hall lifetime, taken as given, is (tn·(pp+p1)+tp·(nn+n1))/(pp+n0) = (tn+tp·Xs+Ks/pp)/(1+n0/pp). Ls is its approximation linear in Xs, for ee ≪ 1. Where n0 is neglected, X is the carrier ratio, dX = X·p0/(1−X) is the excess density, and q1 stands for p1 as an independent parameter.
-/

open Real

namespace ShockleyReadHallLifetimeAsA

/-- The derivative of the carrier ratio with respect to the excess density dn is (p0 − n0)/pp². -/
theorem carrier_ratio_derivative (p0 n0 dn pp : ℝ) (hp0 : 0 < p0) (hn0 : 0 < n0) (hdn : 0 < dn) (epp : pp = p0 + dn) :
    deriv (fun dn ↦ (n0 + dn) / (p0 + dn)) dn = (p0 - n0) / pp ^ 2 := by
  subst epp
  have hder : HasDerivAt (fun dn ↦ (n0 + dn) / (p0 + dn)) _ dn :=
    ((hasDerivAt_id' _).const_add n0).fun_div ((hasDerivAt_id' _).const_add p0) (by positivity)
  rw [hder.deriv]
  ring

/-- For equal excess densities and ee ≠ 1, the reciprocal hole density is linear in the carrier ratio: 1/pp = (1 − Xs)/(p0·(1 − ee)). -/
theorem reciprocal_hole_density_linear_in_carrier_ratio (p0 n0 dn nn pp Xs ee : ℝ) (hp0 : 0 < p0) (hn0 : 0 < n0) (hdn : 0 < dn)
    (hne : p0 * (1 - ee) ≠ 0) (enn : nn = n0 + dn) (epp : pp = p0 + dn) (eXs : Xs = nn / pp)
    (eee : ee = n0 / p0) :
    1 / pp = (1 - Xs) / (p0 * (1 - ee)) := by
  subst eee eXs epp enn
  grind

/-- For ee ≠ 1, the denominator 1 + n0/pp of the lifetime equals (1 − ee·Xs)/(1 − ee). -/
theorem lifetime_denominator_in_carrier_ratio (p0 n0 dn nn pp Xs ee : ℝ) (hp0 : 0 < p0) (hn0 : 0 < n0) (hdn : 0 < dn)
    (hne : 1 - ee ≠ 0) (enn : nn = n0 + dn) (epp : pp = p0 + dn) (eXs : Xs = nn / pp)
    (eee : ee = n0 / p0) :
    1 + n0 / pp = (1 - ee * Xs) / (1 - ee) := by
  subst eee eXs epp enn
  grind

/-- The linear lifetime Ls, given as an intercept plus Xs times a slope, equals tn + tp·Xs + Ks·(1 − Xs)/p0. -/
theorem linear_lifetime_regrouped (cn cp n1 p0 n0 dn Nt p1 tn tp Ks nn pp Xs Ls : ℝ) (hcn : 0 < cn) (hcp : 0 < cp)
    (hn1 : 0 < n1) (hp0 : 0 < p0) (hn0 : 0 < n0) (hdn : 0 < dn) (hNt : 0 < Nt)
    (ep1 : p1 = n0 * p0 / n1) (etn : tn = 1 / (cn * Nt)) (etp : tp = 1 / (cp * Nt))
    (eKs : Ks = tn * p1 + tp * n1) (enn : nn = n0 + dn) (epp : pp = p0 + dn)
    (eXs : Xs = nn / pp)
    (eLs : Ls = tn * (1 + p1 / p0) + tp * n1 / p0 + Xs * (tp - tp * n1 / p0 - tn * p1 / p0)) :
    Ls = tn + tp * Xs + Ks * (1 - Xs) / p0 := by
  subst eLs eXs epp enn eKs etp etn ep1
  ring

/-- At the formal excess density −(n0 + p0), where the lifetime's denominator pp + n0 vanishes, the carrier ratio takes the value 1/ee. -/
theorem carrier_ratio_at_lifetime_pole (p0 n0 ee : ℝ) (hp0 : 0 < p0) (hn0 : 0 < n0) (hne : p0 + (-(n0 + p0)) ≠ 0)
    (eee : ee = n0 / p0) :
    (n0 + (-(n0 + p0))) / (p0 + (-(n0 + p0))) = 1 / ee := by
  subst eee
  field_simp
  ring

/-- With n0 neglected, the lifetime expression evaluated at X = 0 equals tn·(1 + q1/p0) + tp·n1/p0. -/
theorem lifetime_intercept_at_zero_carrier_ratio (cn cp n1 p0 Nt q1 tn tp : ℝ) (hcn : 0 < cn) (hcp : 0 < cp) (hn1 : 0 < n1) (hp0 : 0 < p0)
    (hNt : 0 < Nt) (hq1 : 0 < q1) (hne : p0 + 0 * p0 / (1 - 0) ≠ 0)
    (etn : tn = 1 / (cn * Nt)) (etp : tp = 1 / (cp * Nt)) :
    (1 / (cn * Nt) * (p0 + 0 * p0 / (1 - 0) + q1) + 1 / (cp * Nt) * (0 * p0 / (1 - 0) + n1)) / (p0 + 0 * p0 / (1 - 0)) = tn * (1 + q1 / p0) + tp * n1 / p0 := by
  subst etp etn
  field_simp
  ring

/-- With n0 neglected, the lifetime term tn·(p0 + dX + q1)/(p0 + dX), which belongs to the stage of the recombination cycle starting from an empty centre, equals tn·(1 + (1 − X)·q1/p0), linear in X. -/
theorem empty_stage_term_linear_in_carrier_ratio (cn p0 Nt q1 X dX tn : ℝ) (hcn : 0 < cn) (hp0 : 0 < p0) (hNt : 0 < Nt) (hq1 : 0 < q1)
    (hX : 0 < X) (hne : 1 - X ≠ 0) (hne1 : p0 + dX ≠ 0) (edX : dX = X * p0 / (1 - X))
    (etn : tn = 1 / (cn * Nt)) :
    tn * (p0 + dX + q1) / (p0 + dX) = tn * (1 + (1 - X) * q1 / p0) := by
  subst etn edX
  field_simp
  ring

/-- With n0 neglected, the lifetime term tp·(dX + n1)/(p0 + dX), which belongs to the stage of the recombination cycle starting from a filled centre, equals tp·(X + (1 − X)·n1/p0), linear in X. -/
theorem filled_stage_term_linear_in_carrier_ratio (cp n1 p0 Nt X dX tp : ℝ) (hcp : 0 < cp) (hn1 : 0 < n1) (hp0 : 0 < p0) (hNt : 0 < Nt)
    (hX : 0 < X) (hne : 1 - X ≠ 0) (hne1 : p0 + dX ≠ 0) (edX : dX = X * p0 / (1 - X))
    (etp : tp = 1 / (cp * Nt)) :
    tp * (dX + n1) / (p0 + dX) = tp * (X + (1 - X) * n1 / p0) := by
  subst etp edX
  field_simp
  ring

/-- The hole density Ks/tp, at which the slope tp − Ks/p0 of the linear lifetime vanishes, equals n1 + cp·p1/cn, an expression free of the density of centres. -/
theorem zero_slope_hole_density (cn cp n1 p0 n0 Nt p1 tn tp Ks : ℝ) (hcn : 0 < cn) (hcp : 0 < cp) (hn1 : 0 < n1)
    (hp0 : 0 < p0) (hn0 : 0 < n0) (hNt : 0 < Nt) (ep1 : p1 = n0 * p0 / n1)
    (etn : tn = 1 / (cn * Nt)) (etp : tp = 1 / (cp * Nt)) (eKs : Ks = tn * p1 + tp * n1) :
    Ks / tp = n1 + cp * p1 / cn := by
  subst eKs etp etn ep1
  field_simp
  ring

/-- The density x = tn·p1/tp solves tp·x² + tn·n0·p0 = Ks·x, the quadratic equation for n1 at given tn, tp, Ks and n0·p0. -/
theorem mirror_level_solves_quadratic_for_n1 (cn cp n1 p0 n0 Nt p1 tn tp Ks : ℝ) (hcn : 0 < cn) (hcp : 0 < cp) (hn1 : 0 < n1)
    (hp0 : 0 < p0) (hn0 : 0 < n0) (hNt : 0 < Nt) (ep1 : p1 = n0 * p0 / n1)
    (etn : tn = 1 / (cn * Nt)) (etp : tp = 1 / (cp * Nt)) (eKs : Ks = tn * p1 + tp * n1) :
    tp * (tn * p1 / tp) ^ 2 + tn * n0 * p0 = Ks * (tn * p1 / tp) := by
  subst eKs etp etn ep1
  field_simp

end ShockleyReadHallLifetimeAsA
